import Mathlib

/-!
# Second virial coefficient of hard spherocylinders

A hard spherocylinder is a cylinder of length L and diameter D closed by two hemispheres, so its total length is L + D. Its volume Vsc = πD²L/4 + πD³/6, surface area Ssc = πDL + πD² and mean radius of curvature Rsc = L/4 + D/2 (averaged over normal directions) are taken as given. So is the Isihara–Hadwiger formula: a classical gas of identical, randomly oriented hard convex bodies has the second virial coefficient B₂ = V + RS, here Vsc + Rsc·Ssc. The shape factor is α = Rsc·Ssc/(3·Vsc). The aspect ratio is x = L/D, so x·D stands for L. The parallel body consists of all points within a distance rho of the spherocylinder. L, D, rho and x are positive. The theorems are algebraic identities between these quantities.
-/

open Real

namespace SecondVirialCoefficientOfHardSpherocylinders

/-- The parallel body, a spherocylinder of cylinder length L and diameter D + 2·rho, has the volume given by Steiner's polynomial Vsc + Ssc·rho + 4π·Rsc·rho² + 4π·rho³/3. -/
theorem spherocylinder_steiner_formula (L D rho Rsc Ssc Vsc : ℝ) (hL : 0 < L) (hD : 0 < D) (hrho : 0 < rho)
    (eRsc : Rsc = L / 4 + D / 2) (eSsc : Ssc = π * D * L + π * D ^ 2)
    (eVsc : Vsc = π * D ^ 2 * L / 4 + π * D ^ 3 / 6) :
    π * (D + 2 * rho) ^ 2 * L / 4 + π * (D + 2 * rho) ^ 3 / 6 = Vsc + Ssc * rho + 4 * π * Rsc * rho ^ 2 + 4 * π * rho ^ 3 / 3 := by
  subst eVsc eSsc eRsc
  ring

/-- The product of the mean radius of curvature and the surface area of a spherocylinder is πL²D/4 + 3πLD²/4 + πD³/2. -/
theorem mean_radius_times_surface_area (L D Rsc Ssc : ℝ) (hL : 0 < L) (hD : 0 < D) (eRsc : Rsc = L / 4 + D / 2)
    (eSsc : Ssc = π * D * L + π * D ^ 2) :
    Rsc * Ssc = π * L ^ 2 * D / 4 + 3 * π * L * D ^ 2 / 4 + π * D ^ 3 / 2 := by
  subst eSsc eRsc
  ring

/-- For a spherocylinder, the Isihara–Hadwiger expression Vsc + Rsc·Ssc for B₂ equals πL²D/4 + πLD² + 2πD³/3. -/
theorem second_virial_in_length_and_diameter (L D Rsc Ssc Vsc : ℝ) (hL : 0 < L) (hD : 0 < D) (eRsc : Rsc = L / 4 + D / 2)
    (eSsc : Ssc = π * D * L + π * D ^ 2) (eVsc : Vsc = π * D ^ 2 * L / 4 + π * D ^ 3 / 6) :
    Vsc + Rsc * Ssc = π * L ^ 2 * D / 4 + π * L * D ^ 2 + 2 * π * D ^ 3 / 3 := by
  subst eVsc eSsc eRsc
  ring

/-- The expression Vsc + Rsc·Ssc for B₂ equals 4·Vsc, the value for hard spheres of the same volume, plus the Onsager term πL²D/4. -/
theorem second_virial_eq_sphere_value_plus_onsager_term (L D Rsc Ssc Vsc : ℝ) (hL : 0 < L) (hD : 0 < D) (eRsc : Rsc = L / 4 + D / 2)
    (eSsc : Ssc = π * D * L + π * D ^ 2) (eVsc : Vsc = π * D ^ 2 * L / 4 + π * D ^ 3 / 6) :
    Vsc + Rsc * Ssc = 4 * Vsc + π * L ^ 2 * D / 4 := by
  subst eVsc eSsc eRsc
  ring

/-- The shape factor of a spherocylinder of aspect ratio x is (x + 1)(x + 2)/(3x + 2), whatever its diameter. -/
theorem shape_factor_in_aspect_ratio (x D : ℝ) (hx : 0 < x) (hD : 0 < D) :
    (x * D / 4 + D / 2) * (π * D * (x * D) + π * D ^ 2) / (3 * (π * D ^ 2 * (x * D) / 4 + π * D ^ 3 / 6)) = (x + 1) * (x + 2) / (3 * x + 2) := by
  field_simp
  ring

/-- The shape factor (x + 1)(x + 2)/(3x + 2) equals the sphere value 1 plus x²/(3x + 2). -/
theorem shape_factor_eq_one_plus_excess (x : ℝ) (hx : 0 < x) :
    (x + 1) * (x + 2) / (3 * x + 2) = 1 + x ^ 2 / (3 * x + 2) := by
  field_simp
  ring

/-- For a spherocylinder of cylinder length L = x·D, the expression V + RS for B₂ divided by the Onsager term πL²D/4 equals 1 + 4/x + 8/(3x²). -/
theorem second_virial_over_onsager_term (x D : ℝ) (hx : 0 < x) (hD : 0 < D) :
    (π * D ^ 2 * (x * D) / 4 + π * D ^ 3 / 6 + (x * D / 4 + D / 2) * (π * D * (x * D) + π * D ^ 2)) / (π * (x * D) ^ 2 * D / 4) = 1 + 4 / x + 8 / (3 * x ^ 2) := by
  field_simp
  ring

/-- The volume 2πD²L of four half-cylinders of radius D and length L and the volume 4πD³/3 of a ball of radius D add up to 8·Vsc. These are the edge and corner parts of the region excluded by two identical spherocylinders. -/
theorem edge_and_corner_volumes_eq_eight_volumes (L D Vsc : ℝ) (hL : 0 < L) (hD : 0 < D) (eVsc : Vsc = π * D ^ 2 * L / 4 + π * D ^ 3 / 6) :
    2 * π * D ^ 2 * L + 4 * π * D ^ 3 / 3 = 8 * Vsc := by
  subst eVsc
  ring

end SecondVirialCoefficientOfHardSpherocylinders
